import Mathlib

/-!
# Heat capacity and group velocity of phonon modes in a model crystal

Phonons carry heat in a tetragonal crystal such as rutile TiO₂. Two quantities that enter the thermal conductivity are the heat capacity of a mode and its group velocity.

A mode has the phonon energy en = ħω, which does not depend on temperature. Its occupation is the Bose–Einstein function 1/(exp(en/(kb·t0)) − 1), where kb is the Boltzmann constant and t0 the temperature. The ratio en/(kb·t0) is called xt.

For the velocity, an acoustic branch is modelled by ω² = ux²qx² + uy²qy² + uz²qz². Here qx, qy and qz are the components of the wavevector, all taken positive, ux, uy and uz are the wave speeds of the branch along the three crystal axes, and wq is the angular frequency ω at this wavevector.
-/

open Real

namespace HeatCapacityAndGroupVelocityOf

/-- The phonon energy times the temperature derivative of the Bose–Einstein occupation, which is the heat capacity of the mode, equals kb·x²eˣ/(eˣ − 1)², with x the phonon energy divided by kb times the temperature. -/
theorem mode_heat_capacity_from_bose_einstein_occupation (en kb t0 xt : ℝ) (hen : 0 < en) (hkb : 0 < kb) (ht0 : 0 < t0)
    (hne : exp (en / (kb * t0)) - 1 ≠ 0) (hne1 : (exp xt - 1) ^ 2 ≠ 0)
    (ext : xt = en / (kb * t0)) :
    en * deriv (fun t0 ↦ 1 / (exp (en / (kb * t0)) - 1)) t0 = kb * xt ^ 2 * exp xt / (exp xt - 1) ^ 2 := by
  subst ext
  have hder : HasDerivAt (fun t0 ↦ 1 / (exp (en / (kb * t0)) - 1)) _ t0 :=
    (hasDerivAt_const _ 1).fun_div (((hasDerivAt_const _ en).fun_div ((hasDerivAt_id' _).const_mul kb) (by positivity)).exp.sub_const 1) hne
  rw [hder.deriv]
  ring

/-- The derivative of the model branch's angular frequency with respect to qx, which is the x component of the group velocity, equals ux²qx divided by the angular frequency. -/
theorem group_velocity_x_of_acoustic_branch (ux uy uz qx qy qz wq : ℝ) (hux : 0 < ux) (huy : 0 < uy) (huz : 0 < uz) (hqx : 0 < qx)
    (hqy : 0 < qy) (hqz : 0 < qz)
    (ewq : wq = √(ux ^ 2 * qx ^ 2 + uy ^ 2 * qy ^ 2 + uz ^ 2 * qz ^ 2)) :
    deriv (fun qx ↦ √(ux ^ 2 * qx ^ 2 + uy ^ 2 * qy ^ 2 + uz ^ 2 * qz ^ 2)) qx = ux ^ 2 * qx / wq := by
  subst ewq
  have hder : HasDerivAt (fun qx ↦ √(ux ^ 2 * qx ^ 2 + uy ^ 2 * qy ^ 2 + uz ^ 2 * qz ^ 2)) _ qx :=
    (((((hasDerivAt_id' _).fun_pow 2).const_mul (ux ^ 2)).add_const (uy ^ 2 * qy ^ 2)).add_const (uz ^ 2 * qz ^ 2)).sqrt (by positivity)
  rw [hder.deriv]
  ring

end HeatCapacityAndGroupVelocityOf
